import Mathlib

/-!
# Negative-U criterion for a model oxygen vacancy in HfO₂

An oxygen vacancy in HfO₂ is modelled as one level holding n = 0, 1 or 2 electrons (V²⁺, V⁺, V⁰). Its static energy is

eps·n + U·n(n−1)/2 − lam·n·x + k·x²/2.

Here x is the common inward displacement of the Hf neighbours from their equilibrium for n = 0, eps the level energy at x = 0, U the on-site repulsion, lam the electron–lattice coupling and k the stiffness, independent of n. The displacement measured from the relaxed neutral vacancy is y = x − 2·lam/k.

Vacancies are identical and non-interacting but can exchange electrons; pairing is the reaction V⁺ + V⁺ → V⁰ + V²⁺. Among Nv vacancies sharing Q electrons, N2 are doubly occupied. A0, A1 and A2 are the ground-state energies of a vacancy with 0, 1 and 2 electrons. The theorems take all variables as positive reals.
-/

open Real

namespace NegativeUCriterionForAModel

/-- The elastic and coupling energies together equal a parabola of stiffness k centred at x = lam·n/k, lowered by lam²·n²/(2k). -/
theorem lattice_energy_completed_square (n lam k x : ℝ) (hn : 0 < n) (hlam : 0 < lam) (hk : 0 < k) (hx : 0 < x) :
    k * x ^ 2 / 2 - lam * n * x = k / 2 * (x - lam * n / k) ^ 2 - lam ^ 2 * n ^ 2 / (2 * k) := by
  field_simp
  ring

/-- At fixed occupation n, the derivative of the static energy with respect to x vanishes at x = lam·n/k. -/
theorem energy_stationary_at_relaxed_displacement (n eps U lam k : ℝ) (hn : 0 < n) (heps : 0 < eps) (hU : 0 < U) (hlam : 0 < lam)
    (hk : 0 < k) :
    deriv (fun x ↦ eps * n + U * n * (n - 1) / 2 - lam * n * x + k * x ^ 2 / 2) (lam * n / k) = 0 := by
  have hder : HasDerivAt (fun x ↦ eps * n + U * n * (n - 1) / 2 - lam * n * x + k * x ^ 2 / 2) _ (lam * n / k) :=
    (((hasDerivAt_id' _).const_mul (lam * n)).const_sub (eps * n + U * n * (n - 1) / 2)).fun_add ((((hasDerivAt_id' _).fun_pow 2).const_mul k).div_const 2)
  rw [hder.deriv]
  grind

/-- An empty vacancy releases the energy lam²/(2k) when its neighbours move outward from x = lam/k to x = 0. -/
theorem emptied_vacancy_relaxation_energy (eps U lam k : ℝ) (heps : 0 < eps) (hU : 0 < U) (hlam : 0 < lam) (hk : 0 < k) :
    eps * 0 + U * 0 * (0 - 1) / 2 - lam * 0 * (lam / k) + k * (lam / k) ^ 2 / 2 - (eps * 0 + U * 0 * (0 - 1) / 2 - lam * 0 * 0 + k * 0 ^ 2 / 2) = lam ^ 2 / (2 * k) := by
  field_simp
  ring

/-- A doubly occupied vacancy releases the energy lam²/(2k) when its neighbours move inward from x = lam/k to x = 2·lam/k. -/
theorem filled_vacancy_relaxation_energy (eps U lam k : ℝ) (heps : 0 < eps) (hU : 0 < U) (hlam : 0 < lam) (hk : 0 < k) :
    eps * 2 + U * 2 * (2 - 1) / 2 - lam * 2 * (lam / k) + k * (lam / k) ^ 2 / 2 - (eps * 2 + U * 2 * (2 - 1) / 2 - lam * 2 * (2 * lam / k) + k * (2 * lam / k) ^ 2 / 2) = lam ^ 2 / (2 * k) := by
  field_simp
  ring

/-- Written in terms of y, the coupling and elastic energies equal −lam·(n − 2)·y + k·y²/2, plus the term −2·lam²·n/k, linear in n, and the constant 2·lam²/k. -/
theorem lattice_energy_measured_from_neutral_geometry (n lam k y : ℝ) (hn : 0 < n) (hlam : 0 < lam) (hk : 0 < k) (hy : 0 < y) :
    (-lam) * n * (y + 2 * lam / k) + k * (y + 2 * lam / k) ^ 2 / 2 = (-lam) * (n - 2) * y + k * y ^ 2 / 2 - 2 * lam ^ 2 * n / k + 2 * lam ^ 2 / k := by
  field_simp
  ring

/-- The total energy of Nv − Q + N2 empty, Q − 2·N2 singly occupied and N2 doubly occupied vacancies equals Nv·A0 + Q·(A1 − A0) plus N2 times the pairing energy A2 + A0 − 2·A1. -/
theorem total_energy_linear_in_pair_number (A0 A1 A2 Nv Q N2 : ℝ) (hA0 : 0 < A0) (hA1 : 0 < A1) (hA2 : 0 < A2) (hNv : 0 < Nv)
    (hQ : 0 < Q) (hN2 : 0 < N2) :
    (Nv - Q + N2) * A0 + (Q - 2 * N2) * A1 + N2 * A2 = Nv * A0 + Q * (A1 - A0) + N2 * (A2 + A0 - 2 * A1) := by
  ring

end NegativeUCriterionForAModel
